import Mathlib

/-!
# Saturation current of a long-channel diamond MESFET with incompletely ionised boron

A p-type diamond layer carries a hole current under a metal gate. The depletion edge is abrupt, the hole mobility is constant, and potentials vary slowly along the channel. The gate passes no current and the contacts have no series resistance.

u is the band bending under the gate at the source end divided by the pinch-off voltage, and fu is the saturation current divided by the product of open-channel conductance and pinch-off voltage.

ps is the hole density in the neutral channel, Ns the net acceptor density (acceptors minus donors), qs the elementary charge, ms the hole mobility, az the thickness of the layer, Zs the gate width, Ls the gate length along the current, and es the absolute permittivity of diamond. The open-channel conductance is qs·ms·ps·az·Zs/Ls, and the pinch-off voltage is qs·Ns·az²/(2·es).
-/

open Real

namespace SaturationCurrentOfALongChannel

/-- With the drain voltage at its saturation value, 1 − u in units of the pinch-off voltage, the scaled drain current 1 − u − (2/3)(1 − u^(3/2)) equals 1/3 − u + (2/3)u^(3/2). -/
theorem saturation_current_from_drain_voltage_at_pinch_off (u fu : ℝ) (hu : 0 < u) (efu : fu = 1 / 3 - u + 2 / 3 * (√u) ^ 3) :
    1 - u - 2 / 3 * (1 - (√u) ^ 3) = fu := by
  subst efu
  ring

/-- The negative derivative of the scaled saturation current with respect to u is 1 − √u. This is the transconductance in units of the open-channel conductance. -/
theorem transconductance_from_saturation_current (u : ℝ) (hu : 0 < u) :
    -deriv (fun u ↦ 1 / 3 - u + 2 / 3 * (√u) ^ 3) u = 1 - √u := by
  have hder : HasDerivAt (fun u ↦ 1 / 3 - u + 2 / 3 * (√u) ^ 3) _ u :=
    ((hasDerivAt_id' _).const_sub (1 / 3)).fun_add ((((hasDerivAt_id' _).sqrt (by positivity)).fun_pow 3).const_mul (2 / 3))
  rw [hder.deriv]
  field_simp
  ring

/-- The open-channel conductance divided by four times the pinch-off voltage, which is the coefficient of the quadratic current law near cut-off, equals (ps/Ns)·ms·es·Zs/(2·az·Ls). -/
theorem near_cutoff_current_coefficient (ps Ns qs ms az Zs Ls es : ℝ) (hps : 0 < ps) (hNs : 0 < Ns) (hqs : 0 < qs) (hms : 0 < ms)
    (haz : 0 < az) (hZs : 0 < Zs) (hLs : 0 < Ls) (hes : 0 < es) :
    qs * ms * ps * az * Zs / Ls / (4 * (qs * Ns * az ^ 2 / (2 * es))) = ps / Ns * ms * es * Zs / (2 * az * Ls) := by
  field_simp
  ring

end SaturationCurrentOfALongChannel
